import Mathlib

/-!
# Amplitude and multiplier responses in a two-state coupled-cluster model of hydrogen fluoride

The HF bond is modelled by an ionic and a covalent state with coupling matrix element −K, gap Δ and dipole difference d (K, Δ, d positive), in a static field g. Put x = Δ/K and f = dg/K. For cluster amplitude t and multiplier z, the Lagrangian is L/K = −t+z(t²+(x−f)t−1).

The ground-state solution is taken as given: with rho = √((x−f)²+4), the amplitude is tf = (rho−x+f)/2, the multiplier is 1/rho, and the energy in units of K is en = −tf. The displacements of amplitude and multiplier from these values are u and v, respectively.

At zero field, rho becomes r = √(x²+4) and the amplitude is t0 = (r−x)/2. The first-order responses of amplitude and multiplier with respect to f are t1 = t0/r and z1 = x/r³.
-/

open Real

namespace AmplitudeAndMultiplierResponsesInA

/-- The derivative of the ground-state amplitude with respect to the reduced field f, at f = 0, is t1 = t0/r. -/
theorem amplitude_field_derivative_at_zero_field (x r t0 t1 : ℝ) (hx : 0 < x) (er : r = √(x ^ 2 + 4)) (et0 : t0 = (r - x) / 2)
    (et1 : t1 = t0 / r) :
    deriv (fun f ↦ (√((x - f) ^ 2 + 4) - x + f) / 2) 0 = t1 := by
  subst et1 et0 er
  have hder : HasDerivAt (fun f ↦ (√((x - f) ^ 2 + 4) - x + f) / 2) _ 0 :=
    (((((((hasDerivAt_id' _).const_sub x).fun_pow 2).add_const 4).sqrt (by positivity)).sub_const x).fun_add (hasDerivAt_id' _)).div_const 2
  rw [hder.deriv]
  field_simp
  ring

/-- The derivative of the ground-state multiplier with respect to the reduced field f, at f = 0, is z1 = x/r³. -/
theorem multiplier_field_derivative_at_zero_field (x r z1 : ℝ) (hx : 0 < x) (hne : √((x - 0) ^ 2 + 4) ≠ 0) (er : r = √(x ^ 2 + 4))
    (ez1 : z1 = x / r ^ 3) :
    deriv (fun f ↦ 1 / √((x - f) ^ 2 + 4)) 0 = z1 := by
  subst ez1 er
  have hder : HasDerivAt (fun f ↦ 1 / √((x - f) ^ 2 + 4)) _ 0 :=
    (hasDerivAt_const _ 1).fun_div (((((hasDerivAt_id' _).const_sub x).fun_pow 2).add_const 4).sqrt (by positivity)) (by positivity)
  rw [hder.deriv]
  ring

/-- The first-order amplitude response satisfies t1(1 − t1) = 1/r². -/
theorem amplitude_response_mul_complement_eq_inv_r_sq (x r t0 t1 : ℝ) (hx : 0 < x) (er : r = √(x ^ 2 + 4)) (et0 : t0 = (r - x) / 2)
    (et1 : t1 = t0 / r) :
    t1 * (1 - t1) = 1 / r ^ 2 := by
  subst et1 et0 er
  grind

/-- When the amplitude is displaced by u and the multiplier by v from their ground-state values, the Lagrangian minus the ground-state energy, in units of K, is exactly rho·u·v + u²/rho + v·u². -/
theorem lagrangian_error_under_displacement (x f u v rho tf en : ℝ) (hx : 0 < x) (hne : rho ≠ 0) (erho : rho = √((x - f) ^ 2 + 4))
    (etf : tf = (rho - x + f) / 2) (een : en = -tf) :
    (-(tf + u)) + (1 / rho + v) * ((tf + u) ^ 2 + (x - f) * (tf + u) - 1) - en = rho * u * v + u ^ 2 / rho + v * u ^ 2 := by
  subst een etf erho
  grind

end AmplitudeAndMultiplierResponsesInA
